import Mathlib

/-!
# One-site model of the side-contact resistance of a defective nanotube

A nanotube ends under a metal contact of length L. Transport is incoherent, in linear response and in one subband. The contact is modelled as one symmetric site followed by a fully reflecting end. The site transmits with probability ts and reflects with probability rs; the remainder escapes into the metal. The contact returns the fraction Gs and has resistance (R_Q/2)(1+Gs)/(1−Gs), where R_Q = h/(4e²).

The site's transfer matrix, taking mean voltage and R_Q/2 times the current from its right side to its left, has rows (Cs, As)/(2·ts) and (Bs, Cs)/(2·ts), with As = (1+rs)²−ts², Bs = (1−rs)²−ts² and Cs = 1+ts²−rs².

For a continuous contact with backscattering length ℓ and escape length ℓc, zs = √(1+2ℓc/ℓ) and th = zs·L/ℓc. Its equivalent site has transmission probability tm and reflection probability rm, with common denominator Ds.
-/

open Real

namespace OneSiteModelOfTheSide

/-- For the returned fraction Gs = rs + ts²/(1 − rs), the ratio (1 + Gs)/(1 − Gs), which is the contact resistance in units of R_Q/2, equals Cs/Bs, provided the denominators are nonzero. -/
theorem one_site_contact_resistance_ratio (ts rs Bs Cs Gs : ℝ) (hts : 0 < ts) (hrs : 0 < rs) (hne : 1 - rs ≠ 0) (hne1 : 1 - Gs ≠ 0)
    (hne2 : Bs ≠ 0) (eBs : Bs = (1 - rs) ^ 2 - ts ^ 2) (eCs : Cs = 1 + ts ^ 2 - rs ^ 2)
    (eGs : Gs = rs + ts ^ 2 / (1 - rs)) :
    (1 + Gs) / (1 - Gs) = Cs / Bs := by
  subst eGs eCs eBs
  grind

/-- The coefficients satisfy Cs² − As·Bs = 4·ts², that is, the site's transfer matrix has determinant 1. -/
theorem transfer_matrix_determinant_one (ts rs As Bs Cs : ℝ) (hts : 0 < ts) (hrs : 0 < rs) (eAs : As = (1 + rs) ^ 2 - ts ^ 2)
    (eBs : Bs = (1 - rs) ^ 2 - ts ^ 2) (eCs : Cs = 1 + ts ^ 2 - rs ^ 2) :
    Cs ^ 2 - As * Bs = 4 * ts ^ 2 := by
  subst eCs eBs eAs
  ring

/-- The difference As − Bs of the off-diagonal coefficients is four times the site's reflection probability. -/
theorem off_diagonal_difference_eq_four_times_reflection (ts rs As Bs : ℝ) (hts : 0 < ts) (hrs : 0 < rs) (eAs : As = (1 + rs) ^ 2 - ts ^ 2)
    (eBs : Bs = (1 - rs) ^ 2 - ts ^ 2) :
    As - Bs = 4 * rs := by
  subst eBs eAs
  ring

/-- The coefficients of the site's transfer matrix satisfy As + Bs + 2·Cs = 4. -/
theorem transfer_coefficients_sum_eq_four (ts rs As Bs Cs : ℝ) (hts : 0 < ts) (hrs : 0 < rs) (eAs : As = (1 + rs) ^ 2 - ts ^ 2)
    (eBs : Bs = (1 - rs) ^ 2 - ts ^ 2) (eCs : Cs = 1 + ts ^ 2 - rs ^ 2) :
    As + Bs + 2 * Cs = 4 := by
  subst eCs eBs eAs
  ring

/-- For positive zs and th, let tm = 2·zs/Ds and rm = (zs² − 1)·sinh(th)/Ds, with Ds = 2·zs·cosh(th) + (zs² + 1)·sinh(th). Then the probability 1 − tm − rm of escape into the metal equals 2·(zs·(cosh(th) − 1) + sinh(th))/Ds. -/
theorem equivalent_site_escape_probability (zs th Ds rm tm : ℝ) (hzs : 0 < zs) (hth : 0 < th)
    (eDs : Ds = 2 * zs * cosh th + (zs ^ 2 + 1) * sinh th)
    (erm : rm = (zs ^ 2 - 1) * sinh th / Ds) (etm : tm = 2 * zs / Ds) :
    1 - tm - rm = 2 * (zs * (cosh th - 1) + sinh th) / Ds := by
  subst etm erm eDs
  field_simp
  ring

end OneSiteModelOfTheSide
